import Mathlib

/-!
# The Fermi hole of 1s2s triplet Li⁺ with hydrogenic orbitals

The 1s2s triplet of a two-electron ion is modelled in atomic units with unscreened hydrogenic orbitals of nuclear charge k (3 for Li⁺): a(r) = √(k³/π) exp(−kr) and b(r) = √(k³/(32π)) (2 − kr) exp(−kr/2). A reference electron is at distance x from the nucleus, its partner at distance y. The hole is the ordered-pair density divided by the reference electron's spin density, minus the partner's spin density.

Here ga = a(x), gb = b(x), fa = a(y), fb = b(y); rho1 and rho2 are the total densities a² + b² at x and y. For M_S = 1, the like-spin pair density is Ppair = (ga·fb − gb·fa)², and the Fermi hole is −(ga·fa + gb·fb)²/rho1, with depth rho1 at the electron. For M_S = 0, each spin has half the total density, the up-down pair density is Ppair/2, and hud is the opposite-spin hole.
-/

open Real

namespace TheFermiHoleOfSS

/-- At the 2s node, x = 2/k, the derivative of the density a² + b² with respect to the distance x from the nucleus equals −2k times the density there. -/
theorem density_radial_derivative_at_2s_node (k : ℝ) (hk : 0 < k) :
    deriv (fun x ↦ (√(k ^ 3 / π) * exp ((-k) * x)) ^ 2 + (√(k ^ 3 / (32 * π)) * (2 - k * x) * exp ((-k) * x / 2)) ^ 2) (2 / k) = (-2) * k * ((√(k ^ 3 / π) * exp ((-k) * (2 / k))) ^ 2 + (√(k ^ 3 / (32 * π)) * (2 - k * (2 / k)) * exp ((-k) * (2 / k) / 2)) ^ 2) := by
  have hder : HasDerivAt (fun x ↦ (√(k ^ 3 / π) * exp ((-k) * x)) ^ 2 + (√(k ^ 3 / (32 * π)) * (2 - k * x) * exp ((-k) * x / 2)) ^ 2) _ (2 / k) :=
    ((((hasDerivAt_id' _).const_mul (-k)).exp.const_mul (√(k ^ 3 / π))).fun_pow 2).fun_add ((((((hasDerivAt_id' _).const_mul k).const_sub 2).const_mul (√(k ^ 3 / (32 * π)))).fun_mul (((hasDerivAt_id' _).const_mul (-k)).div_const 2).exp).fun_pow 2)
  rw [hder.deriv]
  field_simp
  ring

/-- Where the density at the reference electron is nonzero, the opposite-spin hole of the M_S = 0 triplet equals the Fermi hole of the M_S = 1 triplet plus half the total density at the partner's position. -/
theorem opposite_spin_hole_eq_fermi_hole_add_half_density (x y k fa fb ga gb Ppair rho1 rho2 hud : ℝ) (hx : 0 < x) (hy : 0 < y) (hk : 0 < k)
    (hne : rho1 / 2 ≠ 0) (hne1 : rho1 ≠ 0) (efa : fa = √(k ^ 3 / π) * exp ((-k) * y))
    (efb : fb = √(k ^ 3 / (32 * π)) * (2 - k * y) * exp ((-k) * y / 2))
    (ega : ga = √(k ^ 3 / π) * exp ((-k) * x))
    (egb : gb = √(k ^ 3 / (32 * π)) * (2 - k * x) * exp ((-k) * x / 2))
    (ePpair : Ppair = (ga * fb - gb * fa) ^ 2) (erho1 : rho1 = ga ^ 2 + gb ^ 2)
    (erho2 : rho2 = fa ^ 2 + fb ^ 2) (ehud : hud = Ppair / 2 / (rho1 / 2) - rho2 / 2) :
    hud = (-(ga * fa + gb * fb) ^ 2) / rho1 + rho2 / 2 := by
  subst ehud erho2 erho1 ePpair egb ega efb efa
  field_simp
  ring

end TheFermiHoleOfSS
